import Mathlib

/-!
# Zirconium Metal and Its Solid Dichloride under Tetrachloride Gas

Zirconium metal reacts with zirconium tetrachloride gas to form solid dichloride: ZrCl₄(g) + Zr(s) = 2 ZrCl₂(s). The gas is ideal, and the solids are pure with unit activity. ΔG°, ΔH° and ΔS° are the standard Gibbs energy, enthalpy and entropy of this reaction, R is the gas constant and T the temperature.

For a sealed vessel at fixed temperature and gas volume, r is the fraction of the initial ZrCl₄ that remains in the gas, xs is the initial ZrCl₄ pressure divided by the standard pressure, and gs = ΔG°/(RT), here taken as positive.

For the ZrCl₄ pressure at which Zr and ZrCl₂ coexist, ts is the temperature T, hs = −ΔH°/R and ss = −ΔS°/R. Both hs and ss are positive and independent of temperature.
-/

open Real

namespace ZirconiumMetalAndItsSolidDichloride

/-- The Helmholtz energy of the sealed vessel, divided by RT and the initial amount of ZrCl₄ and taken up to a constant, has the derivative ln(xs·r) − gs with respect to the remaining fraction r. -/
theorem deriv_helmholtz_energy_wrt_remaining_fraction (r xs gs : ℝ) (hr : 0 < r) (hxs : 0 < xs) (hgs : 0 < gs) :
    deriv (fun r ↦ r * (log (xs * r) - 1) + (1 - r) * gs) r = log (xs * r) - gs := by
  have hder : HasDerivAt (fun r ↦ r * (log (xs * r) - 1) + (1 - r) * gs) _ r :=
    ((hasDerivAt_id' _).fun_mul ((((hasDerivAt_id' _).const_mul xs).log (by positivity)).sub_const 1)).fun_add (((hasDerivAt_id' _).const_sub 1).mul_const gs)
  rw [hder.deriv]
  field_simp
  ring

/-- The logarithm of the ZrCl₄ coexistence pressure relative to the standard pressure, written as −hs/ts + ss, has the derivative hs/ts² with respect to temperature. -/
theorem deriv_log_coexistence_pressure_wrt_temperature (hs ss ts : ℝ) (hhs : 0 < hs) (hss : 0 < ss) (hts : 0 < ts) :
    deriv (fun ts ↦ (-hs) / ts + ss) ts = hs / ts ^ 2 := by
  have hder : HasDerivAt (fun ts ↦ (-hs) / ts + ss) _ ts :=
    ((hasDerivAt_const _ (-hs)).fun_div (hasDerivAt_id' _) (by positivity)).add_const ss
  rw [hder.deriv]
  ring

end ZirconiumMetalAndItsSolidDichloride
